import Mathlib

/-!
# Oxide-trap noise: derivatives for the occupancy variance and the Lorentzian factor

Electrons tunnel between a transistor channel in thermal equilibrium and traps in the oxide beside it. Each trap holds zero or one electron. Its mean occupancy is p = 1/(1 + exp u), and the variance of its occupancy is p(1 − p). Here u = (E − μ)/(kT), with the trap energy E (any degeneracy factor absorbed), the Fermi level μ, the Boltzmann constant k and the temperature T.

The relaxation time of a trap is the inverse of the sum of its capture and emission rates. It is taken to be τ = t0 · exp y, where t0 is its value at the channel–oxide interface and y is the trap depth divided by the length over which τ grows by a factor e. The angular frequency of the noise is w. The noise spectrum of one trap is proportional to the Lorentzian factor τ/(1 + (wτ)²).
-/

open Real

namespace OxideTrapNoiseDerivativesForThe

/-- The negative derivative of a trap's mean occupancy with respect to the reduced energy u equals the variance of its occupancy, exp u/(1 + exp u)². -/
theorem neg_deriv_occupancy_eq_variance (u : ℝ) :
    -deriv (fun u ↦ 1 / (1 + exp u)) u = exp u / (1 + exp u) ^ 2 := by
  have hder : HasDerivAt (fun u ↦ 1 / (1 + exp u)) _ u :=
    (hasDerivAt_const _ 1).fun_div ((hasDerivAt_id' _).exp.const_add 1) (by positivity)
  rw [hder.deriv]
  ring

/-- For positive w and t0, the derivative of arctan(wτ) with respect to the reduced depth y, divided by w, equals the Lorentzian factor τ/(1 + (wτ)²), where τ = t0 · exp y. -/
theorem deriv_arctan_div_frequency_eq_lorentzian (w t0 y : ℝ) (hw : 0 < w) (ht0 : 0 < t0) :
    deriv (fun y ↦ arctan (w * t0 * exp y)) y / w = t0 * exp y / (1 + (w * t0 * exp y) ^ 2) := by
  have hder : HasDerivAt (fun y ↦ arctan (w * t0 * exp y)) _ y :=
    ((hasDerivAt_id' _).exp.const_mul (w * t0)).arctan
  rw [hder.deriv]
  field_simp

end OxideTrapNoiseDerivativesForThe
